import Mathlib

/-!
# Stripping dissolved oxygen from water with impure nitrogen

Water of volume VLs is stripped of dissolved oxygen in cycles. Each cycle fills the headspace, of volume VGs, with fresh nitrogen containing oxygen at mass concentration gs, then closes the vessel and lets liquid and gas equilibrate. Oxygen is neither consumed nor leaked in, and changing the gas leaves the dissolved oxygen unchanged. Ls is the liquid-to-gas ratio of oxygen concentrations at equilibrium. A cycle changes the dissolved concentration from cp to cnew, and qs = Ls/(Ls + VGs/VLs).

Readings equally spaced in cycle number are modelled as cs + A·wᵏ, with k = 0 for the first: cs is the floor, A the first reading's excess over it, and w the factor by which the excess changes from one reading to the next. For general readings p0, p1, p2, in this order, fu = (p1 − p2)/(p0 − p1).
-/

open Real

namespace StrippingDissolvedOxygenFromWaterWith

/-- With cnew = (cp + (VGs/VLs)·gs)/(1 + VGs/(VLs·Ls)), the oxygen in water and fresh gas before equilibration equals the oxygen in water and gas at equilibrium. -/
theorem oxygen_balance_over_one_cycle (VLs VGs Ls gs cp cnew : ℝ) (hVLs : 0 < VLs) (hVGs : 0 < VGs) (hLs : 0 < Ls)
    (hgs : 0 < gs) (hcp : 0 < cp)
    (ecnew : cnew = (cp + VGs / VLs * gs) / (1 + VGs / (VLs * Ls))) :
    VLs * cp + VGs * gs = VLs * cnew + VGs * cnew / Ls := by
  subst ecnew
  field_simp

/-- The excess of the dissolved oxygen concentration over Ls·gs after a cycle is qs times the excess before it. -/
theorem excess_over_floor_scales_by_qs (VLs VGs Ls gs cp cnew qs : ℝ) (hVLs : 0 < VLs) (hVGs : 0 < VGs) (hLs : 0 < Ls)
    (hgs : 0 < gs) (hcp : 0 < cp)
    (ecnew : cnew = (cp + VGs / VLs * gs) / (1 + VGs / (VLs * Ls)))
    (eqs : qs = Ls / (Ls + VGs / VLs)) :
    cnew - Ls * gs = qs * (cp - Ls * gs) := by
  subst eqs ecnew
  field_simp
  ring

/-- For the first three model readings, (first · third − second²)/(first + third − 2 · second) equals the floor cs. -/
theorem floor_from_three_readings (w cs A : ℝ) (hw : 0 < w) (hcs : 0 < cs) (hA : 0 < A)
    (hne : cs + A + (cs + A * w ^ 2) - 2 * (cs + A * w) ≠ 0) :
    ((cs + A) * (cs + A * w ^ 2) - (cs + A * w) ^ 2) / (cs + A + (cs + A * w ^ 2) - 2 * (cs + A * w)) = cs := by
  grind

/-- For the first three model readings, (second − third)/(first − second) equals the factor w. -/
theorem decay_factor_from_three_readings (w cs A : ℝ) (hw : 0 < w) (hcs : 0 < cs) (hA : 0 < A) (hne : cs + A - (cs + A * w) ≠ 0) :
    (cs + A * w - (cs + A * w ^ 2)) / (cs + A - (cs + A * w)) = w := by
  field_simp
  ring

/-- For the model readings, the third reading minus (second − third)²/(first − second) equals the fourth reading. -/
theorem fourth_reading_from_first_three (w cs A : ℝ) (hw : 0 < w) (hcs : 0 < cs) (hA : 0 < A) (hne : cs + A - (cs + A * w) ≠ 0) :
    cs + A * w ^ 2 - (cs + A * w - (cs + A * w ^ 2)) ^ 2 / (cs + A - (cs + A * w)) = cs + A * w ^ 3 := by
  field_simp
  ring

/-- The derivative of the three-reading floor formula with respect to the first reading, taken at the model readings, is w²/(1 − w)². -/
theorem floor_sensitivity_to_first_reading (w cs A : ℝ) (hw : 0 < w) (hcs : 0 < cs) (hA : 0 < A)
    (hne : cs + A + (cs + A * w ^ 2) - 2 * (cs + A * w) ≠ 0) (hne1 : (1 - w) ^ 2 ≠ 0) :
    deriv (fun p0 ↦ (p0 * (cs + A * w ^ 2) - (cs + A * w) ^ 2) / (p0 + (cs + A * w ^ 2) - 2 * (cs + A * w))) (cs + A) = w ^ 2 / (1 - w) ^ 2 := by
  have hder : HasDerivAt (fun p0 ↦ (p0 * (cs + A * w ^ 2) - (cs + A * w) ^ 2) / (p0 + (cs + A * w ^ 2) - 2 * (cs + A * w))) _ (cs + A) :=
    (((hasDerivAt_id' _).mul_const (cs + A * w ^ 2)).sub_const ((cs + A * w) ^ 2)).fun_div (((hasDerivAt_id' _).add_const (cs + A * w ^ 2)).sub_const (2 * (cs + A * w))) (by positivity)
  rw [hder.deriv]
  grind

/-- The derivative of the three-reading floor formula with respect to the third reading, taken at the model readings, is 1/(1 − w)². -/
theorem floor_sensitivity_to_third_reading (w cs A : ℝ) (hw : 0 < w) (hcs : 0 < cs) (hA : 0 < A)
    (hne : cs + A + (cs + A * w ^ 2) - 2 * (cs + A * w) ≠ 0) (hne1 : (1 - w) ^ 2 ≠ 0) :
    deriv (fun p2 ↦ ((cs + A) * p2 - (cs + A * w) ^ 2) / (cs + A + p2 - 2 * (cs + A * w))) (cs + A * w ^ 2) = 1 / (1 - w) ^ 2 := by
  have hder : HasDerivAt (fun p2 ↦ ((cs + A) * p2 - (cs + A * w) ^ 2) / (cs + A + p2 - 2 * (cs + A * w))) _ (cs + A * w ^ 2) :=
    (((hasDerivAt_id' _).const_mul (cs + A)).sub_const ((cs + A * w) ^ 2)).fun_div (((hasDerivAt_id' _).const_add (cs + A)).sub_const (2 * (cs + A * w))) (by positivity)
  rw [hder.deriv]
  grind

/-- The derivative of (p1 − p2)/(p0 − p1) with respect to the first reading p0 is −fu/(p0 − p1). -/
theorem decay_factor_sensitivity_to_first_reading (p0 p1 p2 fu : ℝ) (hp0 : 0 < p0) (hp1 : 0 < p1) (hp2 : 0 < p2) (hne : p0 - p1 ≠ 0)
    (efu : fu = (p1 - p2) / (p0 - p1)) :
    deriv (fun p0 ↦ (p1 - p2) / (p0 - p1)) p0 = (-fu) / (p0 - p1) := by
  subst efu
  have hder : HasDerivAt (fun p0 ↦ (p1 - p2) / (p0 - p1)) _ p0 :=
    (hasDerivAt_const _ (p1 - p2)).fun_div ((hasDerivAt_id' _).sub_const p1) hne
  rw [hder.deriv]
  field_simp
  ring

/-- The derivative of (p1 − p2)/(p0 − p1) with respect to the second reading p1 is (1 + fu)/(p0 − p1). -/
theorem decay_factor_sensitivity_to_second_reading (p0 p1 p2 fu : ℝ) (hp0 : 0 < p0) (hp1 : 0 < p1) (hp2 : 0 < p2) (hne : p0 - p1 ≠ 0)
    (efu : fu = (p1 - p2) / (p0 - p1)) :
    deriv (fun p1 ↦ (p1 - p2) / (p0 - p1)) p1 = (1 + fu) / (p0 - p1) := by
  subst efu
  have hder : HasDerivAt (fun p1 ↦ (p1 - p2) / (p0 - p1)) _ p1 :=
    ((hasDerivAt_id' _).sub_const p2).fun_div ((hasDerivAt_id' _).const_sub p0) hne
  rw [hder.deriv]
  field_simp
  ring

/-- The derivative of the predicted fourth reading, p2 − (p1 − p2)²/(p0 − p1), with respect to the first reading p0 is fu². -/
theorem predicted_fourth_reading_sensitivity_to_first (p0 p1 p2 fu : ℝ) (hp0 : 0 < p0) (hp1 : 0 < p1) (hp2 : 0 < p2) (hne : p0 - p1 ≠ 0)
    (efu : fu = (p1 - p2) / (p0 - p1)) :
    deriv (fun p0 ↦ p2 - (p1 - p2) ^ 2 / (p0 - p1)) p0 = fu ^ 2 := by
  subst efu
  have hder : HasDerivAt (fun p0 ↦ p2 - (p1 - p2) ^ 2 / (p0 - p1)) _ p0 :=
    ((hasDerivAt_const _ ((p1 - p2) ^ 2)).fun_div ((hasDerivAt_id' _).sub_const p1) hne).const_sub p2
  rw [hder.deriv]
  field_simp
  ring

/-- The derivative of the predicted fourth reading, p2 − (p1 − p2)²/(p0 − p1), with respect to the second reading p1 is −fu·(2 + fu). -/
theorem predicted_fourth_reading_sensitivity_to_second (p0 p1 p2 fu : ℝ) (hp0 : 0 < p0) (hp1 : 0 < p1) (hp2 : 0 < p2) (hne : p0 - p1 ≠ 0)
    (efu : fu = (p1 - p2) / (p0 - p1)) :
    deriv (fun p1 ↦ p2 - (p1 - p2) ^ 2 / (p0 - p1)) p1 = (-fu) * (2 + fu) := by
  subst efu
  have hder : HasDerivAt (fun p1 ↦ p2 - (p1 - p2) ^ 2 / (p0 - p1)) _ p1 :=
    ((((hasDerivAt_id' _).sub_const p2).fun_pow 2).fun_div ((hasDerivAt_id' _).const_sub p0) hne).const_sub p2
  rw [hder.deriv]
  field_simp
  ring

/-- The derivative of the predicted fourth reading, p2 − (p1 − p2)²/(p0 − p1), with respect to the third reading p2 is 1 + 2·fu. -/
theorem predicted_fourth_reading_sensitivity_to_third (p0 p1 p2 fu : ℝ) (hp0 : 0 < p0) (hp1 : 0 < p1) (hp2 : 0 < p2) (hne : p0 - p1 ≠ 0)
    (efu : fu = (p1 - p2) / (p0 - p1)) :
    deriv (fun p2 ↦ p2 - (p1 - p2) ^ 2 / (p0 - p1)) p2 = 1 + 2 * fu := by
  subst efu
  have hder : HasDerivAt (fun p2 ↦ p2 - (p1 - p2) ^ 2 / (p0 - p1)) _ p2 :=
    (hasDerivAt_id' _).fun_sub ((((hasDerivAt_id' _).const_sub p1).fun_pow 2).div_const (p0 - p1))
  rw [hder.deriv]
  ring

end StrippingDissolvedOxygenFromWaterWith
